import Mathlib

/-!
# Bending energy and thermal edge stress of a circular wafer

A flat circular wafer with a free edge is linearly elastic and isotropic in its plane. It has radius a, uniform thickness th, Young's modulus Y, Poisson's ratio nu and thermal expansion coefficient al. Its temperature is uniform through the thickness and differs from that at the centre by Δ·r²/a² at radius r, so Δ is the edge temperature minus the centre temperature. In the flat state the hoop stress, positive in tension, is (al·Y·Δ/4)·(1 − 3r²/a²). A saddle-shaped trial deflection gives the upper bound Δ = 4·th²/((1 + nu)·al·a²) for the hot-edge difference at which the flat state ceases to have the lowest energy. For a deflection w(x, y), p = ∂²w/∂x², s = ∂²w/∂y² and k = ∂²w/∂x∂y.
-/

open Real

namespace BendingEnergyAndThermalEdgeStress

/-- The bending energy bracket, (p + s)² − 2(1 − nu)(p·s − k²), equals nu times the squared Laplacian of the deflection plus (1 − nu) times the sum of its squared second derivatives, with the mixed one counted twice. -/
theorem bending_energy_bracket_eq_weighted_squares (nu p s k : ℝ) (hnu : 0 < nu) :
    (p + s) ^ 2 - 2 * (1 - nu) * (p * s - k ^ 2) = nu * (p + s) ^ 2 + (1 - nu) * (p ^ 2 + s ^ 2 + 2 * k ^ 2) := by
  ring

/-- When the temperature difference Δ equals the saddle bound, the flat-state hoop stress formula gives −2·Y·th²/((1 + nu)·a²) at the edge of the wafer. -/
theorem edge_hoop_stress_at_saddle_bound (a th al Y nu : ℝ) (ha : 0 < a) (hth : 0 < th) (hal : 0 < al) (hY : 0 < Y) (hnu : 0 < nu) :
    al * Y * (4 * th ^ 2 / ((1 + nu) * al * a ^ 2)) / 4 * (1 - 3 * a ^ 2 / a ^ 2) = (-2) * Y * th ^ 2 / ((1 + nu) * a ^ 2) := by
  field_simp
  ring

end BendingEnergyAndThermalEdgeStress
